import Mathlib

/-!
# Growth stress of hemispherical islands locked to a substrate

A hemispherical island of an isotropic, linearly elastic solid has radius a, Young's modulus Y, Poisson ratio v and constant surface stress g. Tension counts positive. While sliding freely on a rigid flat substrate, it carries the Laplace stress −2g/a and the strain ε(a) = −(1−2v)·2g/(Y·a). At radius a0 it locks: its mean in-plane strain stays at ε(a0) during further growth. The growth stress Σ is the mean in-plane stress in excess of the Laplace stress. By equilibrium and Hooke's law, Σ equals the biaxial modulus Y/(1−v) times the difference between the actual in-plane strain and ε(a). An array of nd identical, separate islands per unit area exerts on the substrate a force per unit width equal to nd times the island volume 2πa³/3 times Σ. The theorems take a, a0, g, Y, v and nd positive, and v ≠ 1.
-/

open Real

namespace GrowthStressOfHemisphericalIslandsLocked

/-- The biaxial modulus Y/(1−v) times the strain difference ε(a0) − ε(a) equals −2g·(1−2v)/(1−v)·(1/a0 − 1/a). This expression for the growth stress does not contain Young's modulus. -/
theorem growth_stress_from_locked_strain (a a0 g Y v : ℝ) (ha : 0 < a) (ha0 : 0 < a0) (hg : 0 < g) (hY : 0 < Y) (hv : 0 < v)
    (hne : 1 - v ≠ 0) :
    Y / (1 - v) * ((-(1 - 2 * v)) * 2 * g / (Y * a0) + (1 - 2 * v) * 2 * g / (Y * a)) = (-2) * g * (1 - 2 * v) / (1 - v) * (1 / a0 - 1 / a) := by
  field_simp
  ring

/-- The derivative of the growth stress with respect to the island radius a is −2g(1−2v)/((1−v)a²). -/
theorem growth_stress_derivative_wrt_radius (a a0 g v : ℝ) (ha : 0 < a) (ha0 : 0 < a0) (hg : 0 < g) (hv : 0 < v) (hne : 1 - v ≠ 0)
    (hne1 : (1 - v) * a ^ 2 ≠ 0) :
    deriv (fun a ↦ (-2) * g * (1 - 2 * v) / (1 - v) * (1 / a0 - 1 / a)) a = (-2) * g * (1 - 2 * v) / ((1 - v) * a ^ 2) := by
  have hder : HasDerivAt (fun a ↦ (-2) * g * (1 - 2 * v) / (1 - v) * (1 / a0 - 1 / a)) _ a :=
    (((hasDerivAt_const _ 1).fun_div (hasDerivAt_id' _) (by positivity)).const_sub (1 / a0)).const_mul ((-2) * g * (1 - 2 * v) / (1 - v))
  rw [hder.deriv]
  field_simp
  ring

/-- The mean in-plane stress, the Laplace stress −2g/a plus the growth stress, equals the constant −2g(1−2v)/((1−v)a0) minus v/(1−v) times the Laplace pressure 2g/a. -/
theorem mean_in_plane_stress_eq_constant_minus_inverse_radius_term (a a0 g v : ℝ) (ha : 0 < a) (ha0 : 0 < a0) (hg : 0 < g) (hv : 0 < v) (hne : 1 - v ≠ 0)
    (hne1 : (1 - v) * a0 ≠ 0) :
    (-2) * g / a - 2 * g * (1 - 2 * v) / (1 - v) * (1 / a0 - 1 / a) = (-2) * g * (1 - 2 * v) / ((1 - v) * a0) - v / (1 - v) * 2 * g / a := by
  field_simp
  ring

/-- The force per unit width of the array, the product of island density, island volume and growth stress, equals −(4π/3)·nd·g·(1−2v)/(1−v)·a²·(a/a0 − 1). -/
theorem force_per_unit_width_of_island_array (a a0 g nd v : ℝ) (ha : 0 < a) (ha0 : 0 < a0) (hg : 0 < g) (hnd : 0 < nd) (hv : 0 < v)
    (hne : 1 - v ≠ 0) :
    nd * (2 * π * a ^ 3 / 3) * ((-2) * g * (1 - 2 * v) / (1 - v) * (1 / a0 - 1 / a)) = (-(4 * π / 3)) * nd * g * (1 - 2 * v) / (1 - v) * a ^ 2 * (a / a0 - 1) := by
  field_simp
  ring

end GrowthStressOfHemisphericalIslandsLocked
